import Mathlib

/-!
# Radial levels of an annulus or spherical shell: two algebraic steps

A free particle confined to a < r < b obeys −u″ + (g/r²)u = k²u with u(a) = u(b) = 0. Here k is the wave number and g = ν² − 1/4, with ν the Bessel order; in a shell, g = l(l+1). Put w = b − a and K = nπ/w for radial level n. For large Ka at fixed ν,

K ≈ k − g⟨r⁻²⟩/(2k) − g(g−6)⟨r⁻⁴⟩/(8k³),

with uniform radial averages ⟨r⁻²⟩ = 1/(ab) and ⟨r⁻⁴⟩ = 1/(ab)² + w²/(3(ab)³). Squaring gives k² a 1/K² term with coefficient (g(g−6)⟨r⁻⁴⟩ − g²⟨r⁻²⟩²)/4.

In both theorems d is the width w. In the first, s is the inner radius a, so s + d = b. In the second, s is the product ab and g is the angular coefficient above.
-/

open Real

namespace RadialLevelsOfAnAnnulusOr

/-- At the inner wall, 1/r² exceeds its radial average 1/(ab) by 1/a² − 1/(ab) = w/(a²b). Here s = a and d = w. -/
theorem inverse_square_minus_average_at_inner_wall (s d : ℝ) (hs : 0 < s) (hd : 0 < d) :
    1 / s ^ 2 - 1 / (s * (s + d)) = d / (s ^ 2 * (s + d)) := by
  field_simp
  ring

/-- For g > 0, with the radial averages inserted, the coefficient (g(g−6)⟨r⁻⁴⟩ − g²⟨r⁻²⟩²)/4 equals −3g/(2(ab)²) + g(g−6)w²/(12(ab)³). Here s = ab and d = w. -/
theorem thin_wall_correction_coefficient_from_radial_averages (s d g : ℝ) (hs : 0 < s) (hd : 0 < d) (hg : 0 < g) :
    (g * (g - 6) * (1 / s ^ 2 + d ^ 2 / (3 * s ^ 3)) - g ^ 2 / s ^ 2) / 4 = (-3) * g / (2 * s ^ 2) + g * (g - 6) * d ^ 2 / (12 * s ^ 3) := by
  ring

end RadialLevelsOfAnAnnulusOr
